import Mathlib

/-!
# Sampling error of simulated range straggling: algebraic steps

A simulation records the depths of N stopped ions, taken as independent draws from one distribution with mean projected range Rₚ and straggling (standard deviation) s > 0. The symbols y1, y2, y3, y4 are individual depths minus Rₚ. Their sample mean is D, and A is the mean of their squares. The sample variance v is the sum of squared deviations from D divided by N − 1, and √v estimates s. The symbol u = v/s² − 1 is the relative error of the variance.

In a model profile with a deep tail, a fraction p of the ions forms a Gaussian lying deeper than the main Gaussian of equal width. The tail indicator b is 1 with probability p and 0 otherwise, so its mean is p. The theorems are algebraic identities used in finding and estimating the standard error of √v.
-/

open Real

namespace SamplingErrorOfSimulatedRangeStraggling

/-- For four ions, the sample variance equals the mean square A of the deviations from Rₚ minus 2/(4·3) times the sum of the products yᵢyⱼ over the six pairs i < j. -/
theorem sample_variance_of_four_depths_eq_mean_square_sub_pair_sum (y1 y2 y3 y4 : ℝ) :
    ((y1 - (y1 + y2 + y3 + y4) / 4) ^ 2 + (y2 - (y1 + y2 + y3 + y4) / 4) ^ 2 + (y3 - (y1 + y2 + y3 + y4) / 4) ^ 2 + (y4 - (y1 + y2 + y3 + y4) / 4) ^ 2) / 3 = (y1 ^ 2 + y2 ^ 2 + y3 ^ 2 + y4 ^ 2) / 4 - 2 * (y1 * y2 + y1 * y3 + y1 * y4 + y2 * y3 + y2 * y4 + y3 * y4) / (4 * 3) := by
  ring

/-- For a positive relative error u of the variance, the relative error √(1 + u) − 1 of the straggling equals u/(1 + √(1 + u)). -/
theorem straggling_relative_error_from_variance_relative_error (u : ℝ) (hu : 0 < u) :
    √(1 + u) - 1 = u / (1 + √(1 + u)) := by
  grind

/-- For a tail fraction p > 0, the third moment of b − p, written as a weighted sum over its two values, equals p(1 − p)(1 − 2p). -/
theorem tail_indicator_third_central_moment (p : ℝ) (hp : 0 < p) :
    p * (1 - p) ^ 3 + (1 - p) * (-p) ^ 3 = p * (1 - p) * (1 - 2 * p) := by
  ring

/-- For a tail fraction p > 0, the fourth moment of b − p, written as a weighted sum over its two values, equals p(1 − p)(1 − 3p(1 − p)). -/
theorem tail_indicator_fourth_central_moment (p : ℝ) (hp : 0 < p) :
    p * (1 - p) ^ 4 + (1 - p) * p ^ 4 = p * (1 - p) * (1 - 3 * p * (1 - p)) := by
  ring

/-- For three ions, the fourth sample moment about the sample mean equals the mean of the yᵢ⁴, minus 4D times the mean of the yᵢ³, plus 6D²A, minus 3D⁴. -/
theorem sample_fourth_central_moment_of_three_depths_expansion (y1 y2 y3 : ℝ) :
    ((y1 - (y1 + y2 + y3) / 3) ^ 4 + (y2 - (y1 + y2 + y3) / 3) ^ 4 + (y3 - (y1 + y2 + y3) / 3) ^ 4) / 3 = (y1 ^ 4 + y2 ^ 4 + y3 ^ 4) / 3 - 4 * ((y1 + y2 + y3) / 3) * (y1 ^ 3 + y2 ^ 3 + y3 ^ 3) / 3 + 6 * ((y1 + y2 + y3) / 3) ^ 2 * (y1 ^ 2 + y2 ^ 2 + y3 ^ 2) / 3 - 3 * ((y1 + y2 + y3) / 3) ^ 4 := by
  ring

end SamplingErrorOfSimulatedRangeStraggling
